import Mathlib

/-!
# Merging hydrogen bubbles in a copper film: equilibrium radius and sums of radii

A copper film contains spherical bubbles of hydrogen, treated as an ideal gas at constant temperature. The ambient pressure is zero, and the surface stress of the bubble wall equals its constant surface energy, gs. A bubble of radius r is in equilibrium when its gas pressure equals the capillary pressure 2·gs/r. Merging conserves the gas, and hence the sum of pressure times volume, while vacancies from the free surface let the volume change. The symbols x, y and z are bubble radii; x³, y³ and z³ are the bubble volumes divided by 4π/3. For three equilibrium bubbles, the swelling (bubble volume per volume of solid) at a given gas concentration is proportional to the gas-weighted mean radius (x³ + y³ + z³)/(x² + y² + z²), whereas the mean radius by number is (x + y + z)/3.
-/

open Real

namespace MergingHydrogenBubblesInACopper

/-- When the gas of two equilibrium bubbles of radii x and y fills one sphere of radius R = √(x² + y²), its pressure by Boyle's law equals the capillary pressure 2·gs/R of that sphere. -/
theorem merged_gas_pressure_eq_capillary_pressure (x y gs : ℝ) (hx : 0 < x) (hy : 0 < y) (hgs : 0 < gs) :
    (2 * gs / x * x ^ 3 + 2 * gs / y * y ^ 3) / (√(x ^ 2 + y ^ 2)) ^ 3 = 2 * gs / √(x ^ 2 + y ^ 2) := by
  grind

/-- For three bubble radii, three times the sum of their cubes minus the product of the sum of their squares and their sum equals the sum, over the three pairs, of the squared difference of the two radii times their sum. -/
theorem three_radii_moment_difference_eq_pair_sum (x y z : ℝ) (hx : 0 < x) (hy : 0 < y) (hz : 0 < z) :
    3 * (x ^ 3 + y ^ 3 + z ^ 3) - (x ^ 2 + y ^ 2 + z ^ 2) * (x + y + z) = (x - y) ^ 2 * (x + y) + (x - z) ^ 2 * (x + z) + (y - z) ^ 2 * (y + z) := by
  ring

end MergingHydrogenBubblesInACopper
